import Mathlib

/-!
# Hund's exchange J and the double-counting energy of the Liechtenstein DFT+U functional for a d shell

A correlated d shell consists of five orbitals sharing one radial function, with a spin-independent, rotationally invariant interaction between the electrons. G0, G2 and G4 are the Slater integrals F⁰, F² and F⁴, taken positive; G0 is the Hubbard U. Js is the exchange parameter J, with J = (F² + F⁴)/14 taken as a hypothesis. Nup and Ndn are the numbers N↑ and N↓ of up and down electrons in the shell, taken as positive reals, and N = N↑ + N↓.

The density functional is assumed to contain the interaction within the shell as an average over all determinants with given N↑ and N↓. This average is the double-counting energy subtracted in DFT+U. In it an antiparallel pair costs U and a parallel pair U − J; these mean pair energies are inputs to the algebraic identities below.
-/

open Real

namespace HundSExchangeJAndThe

/-- Counting N↑N↓ antiparallel pairs at energy U and [N↑(N↑ − 1) + N↓(N↓ − 1)]/2 parallel pairs at energy U − J gives the double-counting energy U·N(N − 1)/2 − J·[N↑(N↑ − 1) + N↓(N↓ − 1)]/2. -/
theorem double_counting_from_mean_pair_energies (G0 G2 G4 Nup Ndn Js : ℝ) (hG0 : 0 < G0) (hG2 : 0 < G2) (hG4 : 0 < G4) (hNup : 0 < Nup)
    (hNdn : 0 < Ndn) (eJs : Js = (G2 + G4) / 14) :
    G0 * Nup * Ndn + (G0 - Js) * (Nup * (Nup - 1) + Ndn * (Ndn - 1)) / 2 = G0 * (Nup + Ndn) * (Nup + Ndn - 1) / 2 - Js * (Nup * (Nup - 1) + Ndn * (Ndn - 1)) / 2 := by
  subst eJs
  ring

/-- In terms of the reduced Slater integrals f₂ = F²/49 and f₄ = F⁴/441, the exchange parameter J = (F² + F⁴)/14 equals (7f₂ + 63f₄)/2. -/
theorem exchange_parameter_from_reduced_slater_integrals (G2 G4 Js : ℝ) (hG2 : 0 < G2) (hG4 : 0 < G4) (eJs : Js = (G2 + G4) / 14) :
    (7 * G2 / 49 + 63 * G4 / 441) / 2 = Js := by
  subst eJs
  ring

/-- For a high-spin d⁷ shell, with N = 7, N↑ = 5 and N↓ = 2, the double-counting expression equals 21U − 11J. -/
theorem double_counting_of_high_spin_d7 (G0 G2 G4 Js : ℝ) (hG0 : 0 < G0) (hG2 : 0 < G2) (hG4 : 0 < G4)
    (eJs : Js = (G2 + G4) / 14) :
    G0 * 7 * 6 / 2 - Js * (5 * 4 + 2 * 1) / 2 = 21 * G0 - 11 * Js := by
  subst eJs
  ring

end HundSExchangeJAndThe
